import Mathlib

/-!
# Uptake of AlCl₃ on silica from a monomer–dimer vapour: coverage and reaction order

An ideal equilibrium vapour of AlCl₃ monomers and Al₂Cl₆ dimers at constant total pressure ptot reacts irreversibly with identical, independent hydroxyl sites on silica. The dissociation constant is keq = (monomer pressure)²/(dimer pressure); pMs is the monomer pressure and y = pMs/keq. An unreacted site reacts with monomers at rate kk·pMs; thP is the fraction of sites reacted at time tt. A striking monomer (mass mas) reacts with fixed probability if its kinetic energy along the surface normal exceeds ebs. With kts = k_BT, kapT is the flux of such monomers per unit monomer pressure, equal to kk up to a temperature-independent factor. The order is d ln(initial uptake rate)/d ln(ptot) at fixed temperature: nsym for unreactive dimers, nboth when dimers react with rate coefficient ee·kk. The formulas for pMs, kapT and both orders are taken as given.
-/

open Real

namespace UptakeOfAlclOnSilicaFrom

/-- With the monomer pressure pMs = (√(keq² + 4·keq·ptot) − keq)/2, the coverage thP = 1 − exp(−kk·pMs·tt) has time derivative kk·pMs·(1 − thP). -/
theorem coverage_satisfies_rate_equation (tt kk keq ptot pMs thP : ℝ) (htt : 0 < tt) (hkk : 0 < kk) (hkeq : 0 < keq)
    (hptot : 0 < ptot) (epMs : pMs = (√(keq ^ 2 + 4 * keq * ptot) - keq) / 2)
    (ethP : thP = 1 - exp ((-kk) * pMs * tt)) :
    deriv (fun tt ↦ 1 - exp ((-kk) * ((√(keq ^ 2 + 4 * keq * ptot) - keq) / 2) * tt)) tt = kk * pMs * (1 - thP) := by
  subst ethP epMs
  have hder : HasDerivAt (fun tt ↦ 1 - exp ((-kk) * ((√(keq ^ 2 + 4 * keq * ptot) - keq) / 2) * tt)) _ tt :=
    ((hasDerivAt_id' _).const_mul ((-kk) * ((√(keq ^ 2 + 4 * keq * ptot) - keq) / 2))).exp.const_sub 1
  rw [hder.deriv]
  ring

/-- If the order is nsym = (1 + 1/√(1 + 4·ptot/keq))/2, then the reduced total pressure ptot/keq equals nsym·(1 − nsym)/(2·nsym − 1)². -/
theorem reduced_pressure_in_terms_of_order (keq ptot nsym : ℝ) (hkeq : 0 < keq) (hptot : 0 < ptot) (hne : (2 * nsym - 1) ^ 2 ≠ 0)
    (ensym : nsym = (1 + 1 / √(1 + 4 * ptot / keq)) / 2) :
    nsym * (1 - nsym) / (2 * nsym - 1) ^ 2 = ptot / keq := by
  subst ensym
  grind

/-- For unreactive dimers, the formula for the order gives 3/4 at the total pressure 3·keq/4. -/
theorem order_is_three_quarters_at_three_quarters_keq (keq : ℝ) (hkeq : 0 < keq) :
    (1 + 1 / √(1 + 4 * (3 * keq / 4) / keq)) / 2 = 3 / 4 := by
  field_simp
  ring

/-- The activation energy of kapT = exp(−ebs/kts)/√(2π·mas·kts), that is, kts² times its logarithmic derivative with respect to kts, equals ebs − kts/2. -/
theorem activation_energy_of_reactive_monomer_flux (mas kts ebs kapT : ℝ) (hmas : 0 < mas) (hkts : 0 < kts) (hebs : 0 < ebs)
    (ekapT : kapT = exp ((-ebs) / kts) / √(2 * π * mas * kts)) :
    kts ^ 2 * deriv (fun kts ↦ exp ((-ebs) / kts) / √(2 * π * mas * kts)) kts / kapT = ebs - kts / 2 := by
  subst ekapT
  have hder : HasDerivAt (fun kts ↦ exp ((-ebs) / kts) / √(2 * π * mas * kts)) _ kts :=
    ((hasDerivAt_const _ (-ebs)).fun_div (hasDerivAt_id' _) (by positivity)).exp.fun_div (((hasDerivAt_id' _).const_mul (2 * π * mas)).sqrt (by positivity)) (by positivity)
  rw [hder.deriv]
  field_simp
  rw [Real.sq_sqrt (by positivity)]
  ring

/-- For reactive dimers, the order nboth = (1 + 2·ee·y)(1 + y)/((1 + ee·y)(1 + 2y)) has, with respect to y, the logarithmic derivative (1 − ee)(2·ee·y² − 1)/((1 + y)(1 + 2y)(1 + ee·y)(1 + 2·ee·y)). -/
theorem log_derivative_of_order_with_reactive_dimers (y ee nboth : ℝ) (hy : 0 < y) (hee : 0 < ee)
    (enboth : nboth = (1 + 2 * ee * y) * (1 + y) / ((1 + ee * y) * (1 + 2 * y))) :
    deriv (fun y ↦ (1 + 2 * ee * y) * (1 + y) / ((1 + ee * y) * (1 + 2 * y))) y / nboth = (1 - ee) * (2 * ee * y ^ 2 - 1) / ((1 + y) * (1 + 2 * y) * (1 + ee * y) * (1 + 2 * ee * y)) := by
  subst enboth
  have hder : HasDerivAt (fun y ↦ (1 + 2 * ee * y) * (1 + y) / ((1 + ee * y) * (1 + 2 * y))) _ y :=
    ((((hasDerivAt_id' _).const_mul (2 * ee)).const_add 1).fun_mul ((hasDerivAt_id' _).const_add 1)).fun_div ((((hasDerivAt_id' _).const_mul ee).const_add 1).fun_mul (((hasDerivAt_id' _).const_mul 2).const_add 1)) (by positivity)
  rw [hder.deriv]
  field_simp
  ring

/-- At y = 1/√(2·ee), the formula for the order with reactive dimers takes the value 2·((1 + √(2·ee))/(2 + √(2·ee)))². -/
theorem order_with_reactive_dimers_at_stationary_point (ee : ℝ) (hee : 0 < ee) :
    (1 + 2 * ee * (1 / √(2 * ee))) * (1 + 1 / √(2 * ee)) / ((1 + ee * (1 / √(2 * ee))) * (1 + 2 * (1 / √(2 * ee)))) = 2 * ((1 + √(2 * ee)) / (2 + √(2 * ee))) ^ 2 := by
  grind

end UptakeOfAlclOnSilicaFrom
